import Mathlib

/-!
# Diffusion dark current from a finite layer with a recombining back surface

A dark, reverse-biased n⁺p photodiode collects electrons from a neutral p-type layer between the depletion edge x = 0 and a recombining back boundary x = dd. Premises: steady planar state, uniform doping, low injection, pure diffusion with coefficient DD, constant lifetime tv, back-surface recombination velocity Sv. The diffusion length is LL = √(DD·tv); aa = dd/LL, ss = Sv·LL/DD, Del = cosh aa + ss·sinh aa.

The electron deficit u = n₀ − n below the equilibrium density n₀ obeys u″ = u/LL², with u(0) = uz set by the bias and DD·u′(dd) = −Sv·u(dd); primes denote d/dx. Its solution is u = uz·η, with η(x) = [cosh((dd−x)/LL) + ss·sinh((dd−x)/LL)]/Del. The dark current density is J = −q·DD·u′(0), with q the elementary charge. Fa = (ss + tanh aa)/(1 + ss·tanh aa) is J in units of J₀ = q·DD·uz/LL.
-/

open Real

namespace DiffusionDarkCurrentFromAFinite

/-- The deficit profile u = uz·η takes the value uz at the depletion edge x = 0. -/
theorem deficit_meets_junction_condition (dd LL ss uz : ℝ) (hdd : 0 < dd) (hLL : 0 < LL) (hss : 0 < ss) (huz : 0 < uz) :
    uz * ((cosh ((dd - 0) / LL) + ss * sinh ((dd - 0) / LL)) / (cosh (dd / LL) + ss * sinh (dd / LL))) = uz := by
  field_simp
  ring

/-- At the back boundary the deficit profile satisfies DD·u′(dd) = −Sv·u(dd), with the recombination velocity Sv written as ss·DD/LL. -/
theorem deficit_meets_back_boundary_condition (dd LL ss DD uz : ℝ) (hdd : 0 < dd) (hLL : 0 < LL) (hss : 0 < ss) (hDD : 0 < DD)
    (huz : 0 < uz) :
    DD * deriv (fun x ↦ uz * ((cosh ((dd - x) / LL) + ss * sinh ((dd - x) / LL)) / (cosh (dd / LL) + ss * sinh (dd / LL)))) dd = (-(ss * DD / LL)) * (uz * ((cosh ((dd - dd) / LL) + ss * sinh ((dd - dd) / LL)) / (cosh (dd / LL) + ss * sinh (dd / LL)))) := by
  have hder : HasDerivAt (fun x ↦ uz * ((cosh ((dd - x) / LL) + ss * sinh ((dd - x) / LL)) / (cosh (dd / LL) + ss * sinh (dd / LL)))) _ dd :=
    (((((hasDerivAt_id' _).const_sub dd).div_const LL).cosh.fun_add ((((hasDerivAt_id' _).const_sub dd).div_const LL).sinh.const_mul ss)).div_const (cosh (dd / LL) + ss * sinh (dd / LL))).const_mul uz
  rw [hder.deriv]
  simp
  ring

/-- The normalized deficit profile η equals 1/Del at the back boundary x = dd. -/
theorem normalized_deficit_at_back_boundary (dd LL ss Del : ℝ) (hdd : 0 < dd) (hLL : 0 < LL) (hss : 0 < ss)
    (eDel : Del = cosh (dd / LL) + ss * sinh (dd / LL)) :
    (cosh ((dd - dd) / LL) + ss * sinh ((dd - dd) / LL)) / (cosh (dd / LL) + ss * sinh (dd / LL)) = 1 / Del := by
  subst eDel
  norm_num

/-- For the deficit profile, the electron flux toward the junction at the depletion edge, −DD·u′(0) = J/q, equals (DD·uz/LL)·(ss + tanh(dd/LL))/(1 + ss·tanh(dd/LL)). -/
theorem electron_flux_into_junction (dd LL ss DD uz : ℝ) (hdd : 0 < dd) (hLL : 0 < LL) (hss : 0 < ss) (hDD : 0 < DD)
    (huz : 0 < uz) :
    (-DD) * deriv (fun x ↦ uz * ((cosh ((dd - x) / LL) + ss * sinh ((dd - x) / LL)) / (cosh (dd / LL) + ss * sinh (dd / LL)))) 0 = DD * uz / LL * (ss + tanh (dd / LL)) / (1 + ss * tanh (dd / LL)) := by
  have hder : HasDerivAt (fun x ↦ uz * ((cosh ((dd - x) / LL) + ss * sinh ((dd - x) / LL)) / (cosh (dd / LL) + ss * sinh (dd / LL)))) _ 0 :=
    (((((hasDerivAt_id' _).const_sub dd).div_const LL).cosh.fun_add ((((hasDerivAt_id' _).const_sub dd).div_const LL).sinh.const_mul ss)).div_const (cosh (dd / LL) + ss * sinh (dd / LL))).const_mul uz
  rw [hder.deriv]
  simp only [Real.sinh_eq, Real.cosh_eq, Real.tanh_eq_sinh_div_cosh]
  field_simp
  ring

/-- In units of J₀, the part of the current generated in the volume, (sinh aa + ss·(cosh aa − 1))/Del, and the part emitted by the back boundary, ss/Del, add up to the current factor Fa. -/
theorem volume_and_back_parts_sum_to_current_factor (ss aa Fa : ℝ) (hss : 0 < ss) (haa : 0 < aa)
    (eFa : Fa = (ss + tanh aa) / (1 + ss * tanh aa)) :
    (sinh aa + ss * (cosh aa - 1)) / (cosh aa + ss * sinh aa) + ss / (cosh aa + ss * sinh aa) = Fa := by
  subst eFa
  simp only [Real.sinh_eq, Real.cosh_eq, Real.tanh_eq_sinh_div_cosh]
  field_simp
  ring

/-- For a reflecting back boundary, ss = 0, the current factor Fa reduces to tanh aa. -/
theorem current_factor_for_reflecting_boundary (aa : ℝ) (haa : 0 < aa) (hne : 1 + 0 * tanh aa ≠ 0) :
    (0 + tanh aa) / (1 + 0 * tanh aa) = tanh aa := by
  ring

/-- When the recombination velocity equals the diffusion velocity DD/LL, so that ss = 1, the current factor Fa equals 1 at every positive reduced thickness aa. -/
theorem current_factor_is_one_at_diffusion_velocity (aa : ℝ) (haa : 0 < aa) :
    (1 + tanh aa) / (1 + 1 * tanh aa) = 1 := by
  rw [Real.tanh_eq_sinh_div_cosh]
  field_simp

/-- The thin-layer expression (DD/LL)·(ss + aa)/(1 + ss·aa), which is J/(q·uz) with tanh aa replaced by aa, equals (Sv + dd/tv)/(1 + Sv·dd/DD). -/
theorem thin_layer_form_in_physical_parameters (dd DD Sv tv : ℝ) (hdd : 0 < dd) (hDD : 0 < DD) (hSv : 0 < Sv) (htv : 0 < tv) :
    DD / √(DD * tv) * (Sv * √(DD * tv) / DD + dd / √(DD * tv)) / (1 + Sv * √(DD * tv) / DD * (dd / √(DD * tv))) = (Sv + dd / tv) / (1 + Sv * dd / DD) := by
  field_simp
  rw [Real.sq_sqrt (by positivity)]
  ring

end DiffusionDarkCurrentFromAFinite
